import Mathlib

/-!
# Two steps toward the damping of de Haas–van Alphen oscillations in the vortex state

Electrons in an isotropic parabolic band (mass m*, fixed chemical potential μ) move in a uniform magnetic induction and scatter off a superconductor's vortex lattice. The self-energy, second order in the pair potential and averaged over lattice translations, couples Landau levels n and j with weights w_nj = ∫₀^∞ e^(−2s) ℒ_n(s) ℒ_j(s) ds, where ℒ_n are Laguerre polynomials. The variables t and v belong to the generating function Σ w_nj tⁿ vʲ, taken as given in the form 1/{(1 − t)(1 − v)[2 + t/(1 − t) + v/(1 − v)]}.

The first harmonic of the grand potential oscillates as cos(2πu/x − π/4). Here x is the induction B, and u is the de Haas–van Alphen frequency F = m*μ/(ħe), proportional to μ. Magnetization and electron density are minus the derivatives of the grand potential density with respect to B and μ, respectively.
-/

open Real

namespace TwoStepsTowardTheDampingOf

/-- For positive t and v at which no denominator vanishes, the expression 1/{(1 − t)(1 − v)[2 + t/(1 − t) + v/(1 − v)]} for the generating function of the Landau-level weights equals 1/(2 − t − v). -/
theorem weight_generating_function_simplifies (t v : ℝ) (ht : 0 < t) (hv : 0 < v)
    (hne : (1 - t) * (1 - v) * (2 + t / (1 - t) + v / (1 - v)) ≠ 0) (hne1 : 1 - t ≠ 0)
    (hne2 : 1 - v ≠ 0) (hne3 : 2 - t - v ≠ 0) :
    1 / ((1 - t) * (1 - v) * (2 + t / (1 - t) + v / (1 - v))) = 1 / (2 - t - v) := by
  grind

/-- For positive induction x and frequency u, the derivative of the oscillating factor cos(2πu/x − π/4) with respect to x equals −u/x times its derivative with respect to u. -/
theorem oscillating_factor_field_derivative_from_frequency_derivative (x u : ℝ) (hx : 0 < x) (hu : 0 < u) :
    deriv (fun x ↦ cos (2 * π * u / x - π / 4)) x = (-(u / x)) * deriv (fun u ↦ cos (2 * π * u / x - π / 4)) u := by
  have hder1 : HasDerivAt (fun x ↦ cos (2 * π * u / x - π / 4)) _ x :=
    (((hasDerivAt_const _ (2 * π * u)).fun_div (hasDerivAt_id' _) (by positivity)).sub_const (π / 4)).cos
  have hder2 : HasDerivAt (fun u ↦ cos (2 * π * u / x - π / 4)) _ u :=
    ((((hasDerivAt_id' _).const_mul (2 * π)).div_const x).sub_const (π / 4)).cos
  rw [hder1.deriv, hder2.deriv]
  ring

end TwoStepsTowardTheDampingOf
